import Mathlib

/-!
# Removal temperature of a condensed HfCl₄ layer

A condensed layer of pure HfCl₄ on hafnium dioxide vaporises into a gas at a required partial pressure w. The vapour is ideal, the chemical potential of the layer does not depend on pressure, and the oxide takes no part. The molar vaporisation enthalpy q and the standard molar vaporisation entropy s are constant; g is the gas constant. With l the natural logarithm of standard pressure over w, layer and vapour are in equilibrium at the removal temperature q / (s + g·l). The ratio x = g·l / s turns this into (q / s) / (1 + x), where q / s is the removal temperature at standard pressure. The limit of the equilibrium pressure at infinite temperature is y. Gas leaving saturated at w and the removal temperature carries w·log(y / w) / q moles of chloride per volume.
-/

open Real

namespace RemovalTemperatureOfACondensedHfcl

/-- The derivative of the chloride concentration in the saturated gas with respect to the required partial pressure w is (log(y / w) − 1) / q. -/
theorem deriv_chloride_concentration_wrt_pressure (q w y : ℝ) (hq : 0 < q) (hw : 0 < w) (hy : 0 < y) :
    deriv (fun w ↦ w * log (y / w) / q) w = (log (y / w) - 1) / q := by
  have hder : HasDerivAt (fun w ↦ w * log (y / w) / q) _ w :=
    ((hasDerivAt_id' _).fun_mul (((hasDerivAt_const _ y).fun_div (hasDerivAt_id' _) (by positivity)).log (by positivity))).div_const q
  rw [hder.deriv]
  field_simp
  ring

/-- The derivative of the removal temperature with respect to the logarithmic pressure ratio l, taken at standard pressure (l = 0), is −q·g / s². -/
theorem deriv_removal_temperature_at_standard_pressure (q s g : ℝ) (hq : 0 < q) (hs : 0 < s) (hg : 0 < g) (hne : s + g * 0 ≠ 0) :
    deriv (fun l ↦ q / (s + g * l)) 0 = (-q) * g / s ^ 2 := by
  have hder : HasDerivAt (fun l ↦ q / (s + g * l)) _ 0 :=
    (hasDerivAt_const _ q).fun_div (((hasDerivAt_id' _).const_mul g).const_add s) (by positivity)
  rw [hder.deriv]
  ring

/-- For positive x, the first-order estimate (q / s)·(1 − x) falls short of the removal temperature by the fraction x² of that temperature. -/
theorem relative_error_of_expansion_in_x (x : ℝ) (hx : 0 < x) :
    1 - (1 - x) * (1 + x) = x ^ 2 := by
  ring

/-- For positive x, the two-term estimate (q / s)·(1 / x − 1 / x²) falls short of the removal temperature by the fraction 1 / x² of that temperature. -/
theorem relative_error_of_expansion_in_inverse_x (x : ℝ) (hx : 0 < x) :
    1 - (1 / x - 1 / x ^ 2) * (1 + x) = 1 / x ^ 2 := by
  field_simp
  ring

end RemovalTemperatureOfACondensedHfcl
